import Mathlib

/-!
# Time-integrated interstitial excess from a line source beneath an absorbing silicon surface

Silicon fills z > 0, where z is the depth below the surface. At time zero, a line at depth d releases M excess interstitials per unit length; y is the lateral distance from this line. The interstitials diffuse with constant diffusivity D_I, without bulk recombination or trapping. The surface is a perfect sink, represented by a negative image line at z = −d.

The excess concentration integrated over all time is then Φ = M·L/(4πD_I), with the dimensionless factor

L = ln[(y² + (z + d)²)/(y² + (z − d)²)].

This form is taken as given; the theorems compute two derivatives of L (log is the natural logarithm). The time-integrated flux into the surface is D_I·∂Φ/∂z at z = 0. The derivative ∂L/∂d at d = 0 is the coefficient of the term linear in d for a shallow line.
-/

open Real

namespace TimeIntegratedInterstitialExcessFromA

/-- For lateral distance y > 0 and line depth d > 0, the derivative of L with respect to the depth z, taken at the surface z = 0, equals 4d/(y² + d²). -/
theorem depth_derivative_of_log_factor_at_surface (y d : ℝ) (hy : 0 < y) (hd : 0 < d) (hne : y ^ 2 + (0 - d) ^ 2 ≠ 0) :
    deriv (fun z ↦ log ((y ^ 2 + (z + d) ^ 2) / (y ^ 2 + (z - d) ^ 2))) 0 = 4 * d / (y ^ 2 + d ^ 2) := by
  have hder : HasDerivAt (fun z ↦ log ((y ^ 2 + (z + d) ^ 2) / (y ^ 2 + (z - d) ^ 2))) _ 0 :=
    (((((hasDerivAt_id' _).add_const d).fun_pow 2).const_add (y ^ 2)).fun_div ((((hasDerivAt_id' _).sub_const d).fun_pow 2).const_add (y ^ 2)) (by positivity)).log (by positivity)
  rw [hder.deriv]
  field_simp
  ring

/-- At a point with lateral distance y > 0 and depth z > 0, the derivative of L with respect to the line depth d, taken at d = 0, equals 4z/(y² + z²). -/
theorem line_depth_derivative_of_log_factor_at_zero_line_depth (y z : ℝ) (hy : 0 < y) (hz : 0 < z) (hne : y ^ 2 + (z - 0) ^ 2 ≠ 0) :
    deriv (fun d ↦ log ((y ^ 2 + (z + d) ^ 2) / (y ^ 2 + (z - d) ^ 2))) 0 = 4 * z / (y ^ 2 + z ^ 2) := by
  have hder : HasDerivAt (fun d ↦ log ((y ^ 2 + (z + d) ^ 2) / (y ^ 2 + (z - d) ^ 2))) _ 0 :=
    (((((hasDerivAt_id' _).const_add z).fun_pow 2).const_add (y ^ 2)).fun_div ((((hasDerivAt_id' _).const_sub z).fun_pow 2).const_add (y ^ 2)) (by positivity)).log (by positivity)
  rw [hder.deriv]
  field_simp
  ring

end TimeIntegratedInterstitialExcessFromA
